import Mathlib

/-!
# Mobility, threshold voltage and front meeting time from the turn-on charge of a thin-film transistor

An initially empty n-channel thin-film transistor has length Lq, width Wq and gate capacitance per area Cq. After a gate step to V_G, charge fronts advance from the grounded source and drain. The model assumes constant mobility muS, pure drift, no trapping or contact resistance, and a local capacitor relation. The charge magnitude grows as Aq·√t until the fronts meet at time tmS; its final value is Qq. V0S is the overdrive V_G − V_T, with V_T the threshold voltage. With η = x/√(muS·V0S·t) and x the distance from a contact, the front lies at η = b, and kq is the area under the charge profile versus η, normalised to 1 at the contact. The factor gain multiplies all charge readings.

All parameters are positive. The premises are V0S = Qq/(Cq·Wq·Lq), muS = Aq²·Cq·Wq·Lq³/(4·kq²·Qq³) and tmS = Lq²/(4·b²·muS·V0S).
-/

open Real

namespace MobilityThresholdVoltageAndFrontMeeting

/-- With the inferred mobility and overdrive substituted, the meeting time of the fronts is (kq·Qq/(b·Aq))², an expression free of the capacitance and the channel dimensions. -/
theorem meeting_time_from_measured_charges (b Aq Qq Cq Wq Lq kq V0S muS tmS : ℝ) (hb : 0 < b) (hAq : 0 < Aq) (hQq : 0 < Qq)
    (hCq : 0 < Cq) (hWq : 0 < Wq) (hLq : 0 < Lq) (hkq : 0 < kq)
    (eV0S : V0S = Qq / (Cq * Wq * Lq))
    (emuS : muS = Aq ^ 2 * Cq * Wq * Lq ^ 3 / (4 * kq ^ 2 * Qq ^ 3))
    (etmS : tmS = Lq ^ 2 / (4 * b ^ 2 * muS * V0S)) :
    tmS = (kq * Qq / (b * Aq)) ^ 2 := by
  subst etmS emuS eV0S
  field_simp

/-- The logarithmic sensitivity of the inferred mobility to the coefficient Aq of the √t growth, (Aq/muS)·∂muS/∂Aq, is 2. -/
theorem mobility_log_sensitivity_to_growth_coefficient_eq_two (Aq Qq Cq Wq Lq kq muS : ℝ) (hAq : 0 < Aq) (hQq : 0 < Qq) (hCq : 0 < Cq) (hWq : 0 < Wq)
    (hLq : 0 < Lq) (hkq : 0 < kq)
    (emuS : muS = Aq ^ 2 * Cq * Wq * Lq ^ 3 / (4 * kq ^ 2 * Qq ^ 3)) :
    Aq * deriv (fun Aq ↦ Aq ^ 2 * Cq * Wq * Lq ^ 3 / (4 * kq ^ 2 * Qq ^ 3)) Aq / muS = 2 := by
  subst emuS
  have hder : HasDerivAt (fun Aq ↦ Aq ^ 2 * Cq * Wq * Lq ^ 3 / (4 * kq ^ 2 * Qq ^ 3)) _ Aq :=
    (((((hasDerivAt_id' _).fun_pow 2).mul_const Cq).mul_const Wq).mul_const (Lq ^ 3)).div_const (4 * kq ^ 2 * Qq ^ 3)
  rw [hder.deriv]
  field_simp
  ring

/-- At fixed Aq and Qq, the logarithmic sensitivity of the inferred mobility to the gate capacitance per area, (Cq/muS)·∂muS/∂Cq, is 1. -/
theorem mobility_log_sensitivity_to_capacitance_eq_one (Aq Qq Cq Wq Lq kq muS : ℝ) (hAq : 0 < Aq) (hQq : 0 < Qq) (hCq : 0 < Cq) (hWq : 0 < Wq)
    (hLq : 0 < Lq) (hkq : 0 < kq)
    (emuS : muS = Aq ^ 2 * Cq * Wq * Lq ^ 3 / (4 * kq ^ 2 * Qq ^ 3)) :
    Cq * deriv (fun Cq ↦ Aq ^ 2 * Cq * Wq * Lq ^ 3 / (4 * kq ^ 2 * Qq ^ 3)) Cq / muS = 1 := by
  subst emuS
  have hder : HasDerivAt (fun Cq ↦ Aq ^ 2 * Cq * Wq * Lq ^ 3 / (4 * kq ^ 2 * Qq ^ 3)) _ Cq :=
    ((((hasDerivAt_id' _).const_mul (Aq ^ 2)).mul_const Wq).mul_const (Lq ^ 3)).div_const (4 * kq ^ 2 * Qq ^ 3)
  rw [hder.deriv]
  field_simp

/-- The derivative of the inferred V_T − V_G = −Qq/(Cq·Wq·Lq) with respect to the capacitance per area Cq, multiplied by Cq, equals the overdrive V0S. -/
theorem threshold_sensitivity_to_capacitance_eq_overdrive (Qq Cq Wq Lq V0S : ℝ) (hQq : 0 < Qq) (hCq : 0 < Cq) (hWq : 0 < Wq) (hLq : 0 < Lq)
    (eV0S : V0S = Qq / (Cq * Wq * Lq)) :
    Cq * deriv (fun Cq ↦ -(Qq / (Cq * Wq * Lq))) Cq = V0S := by
  subst eV0S
  have hder : HasDerivAt (fun Cq ↦ -(Qq / (Cq * Wq * Lq))) _ Cq :=
    ((hasDerivAt_const _ Qq).fun_div (((hasDerivAt_id' _).mul_const Wq).mul_const Lq) (by positivity)).fun_neg
  rw [hder.deriv]
  field_simp
  ring

/-- The derivative of the inferred V_T − V_G = −Qq/(Cq·Wq·Lq) with respect to the final charge Qq, multiplied by Qq, equals −V0S. -/
theorem threshold_sensitivity_to_final_charge_eq_neg_overdrive (Qq Cq Wq Lq V0S : ℝ) (hQq : 0 < Qq) (hCq : 0 < Cq) (hWq : 0 < Wq) (hLq : 0 < Lq)
    (eV0S : V0S = Qq / (Cq * Wq * Lq)) :
    Qq * deriv (fun Qq ↦ -(Qq / (Cq * Wq * Lq))) Qq = -V0S := by
  subst eV0S
  have hder : HasDerivAt (fun Qq ↦ -(Qq / (Cq * Wq * Lq))) _ Qq :=
    ((hasDerivAt_id' _).div_const (Cq * Wq * Lq)).fun_neg
  rw [hder.deriv]
  ring

/-- With the inferred mobility and overdrive substituted, the logarithmic sensitivity of the meeting time to the growth coefficient, (Aq/tmS)·∂tmS/∂Aq, is −2. -/
theorem meeting_time_log_sensitivity_to_growth_coefficient_eq_neg_two (b Aq Qq Cq Wq Lq kq V0S muS tmS : ℝ) (hb : 0 < b) (hAq : 0 < Aq) (hQq : 0 < Qq)
    (hCq : 0 < Cq) (hWq : 0 < Wq) (hLq : 0 < Lq) (hkq : 0 < kq)
    (eV0S : V0S = Qq / (Cq * Wq * Lq))
    (emuS : muS = Aq ^ 2 * Cq * Wq * Lq ^ 3 / (4 * kq ^ 2 * Qq ^ 3))
    (etmS : tmS = Lq ^ 2 / (4 * b ^ 2 * muS * V0S)) :
    Aq * deriv (fun Aq ↦ Lq ^ 2 / (4 * b ^ 2 * (Aq ^ 2 * Cq * Wq * Lq ^ 3 / (4 * kq ^ 2 * Qq ^ 3)) * (Qq / (Cq * Wq * Lq)))) Aq / tmS = -2 := by
  subst etmS emuS eV0S
  have hder : HasDerivAt (fun Aq ↦ Lq ^ 2 / (4 * b ^ 2 * (Aq ^ 2 * Cq * Wq * Lq ^ 3 / (4 * kq ^ 2 * Qq ^ 3)) * (Qq / (Cq * Wq * Lq)))) _ Aq :=
    (hasDerivAt_const _ (Lq ^ 2)).fun_div ((((((((hasDerivAt_id' _).fun_pow 2).mul_const Cq).mul_const Wq).mul_const (Lq ^ 3)).div_const (4 * kq ^ 2 * Qq ^ 3)).const_mul (4 * b ^ 2)).mul_const (Qq / (Cq * Wq * Lq))) (by positivity)
  rw [hder.deriv]
  field_simp
  ring

/-- Multiplying both the growth coefficient Aq and the final charge Qq by gain divides the inferred mobility by gain. -/
theorem calibration_gain_divides_mobility (Aq Qq Cq Wq Lq kq gain muS : ℝ) (hAq : 0 < Aq) (hQq : 0 < Qq) (hCq : 0 < Cq)
    (hWq : 0 < Wq) (hLq : 0 < Lq) (hkq : 0 < kq) (hgain : 0 < gain)
    (emuS : muS = Aq ^ 2 * Cq * Wq * Lq ^ 3 / (4 * kq ^ 2 * Qq ^ 3)) :
    (gain * Aq) ^ 2 * Cq * Wq * Lq ^ 3 / (4 * kq ^ 2 * (gain * Qq) ^ 3) = muS / gain := by
  subst emuS
  field_simp

/-- Multiplying the final charge Qq by gain multiplies the inferred overdrive by gain. -/
theorem calibration_gain_multiplies_overdrive (Qq Cq Wq Lq gain V0S : ℝ) (hQq : 0 < Qq) (hCq : 0 < Cq) (hWq : 0 < Wq) (hLq : 0 < Lq)
    (hgain : 0 < gain) (eV0S : V0S = Qq / (Cq * Wq * Lq)) :
    gain * Qq / (Cq * Wq * Lq) = gain * V0S := by
  subst eV0S
  ring

/-- Multiplying both the growth coefficient Aq and the final charge Qq by gain leaves the meeting time computed from the inferred mobility and overdrive unchanged. -/
theorem calibration_gain_leaves_meeting_time_unchanged (b Aq Qq Cq Wq Lq kq gain V0S muS tmS : ℝ) (hb : 0 < b) (hAq : 0 < Aq) (hQq : 0 < Qq)
    (hCq : 0 < Cq) (hWq : 0 < Wq) (hLq : 0 < Lq) (hkq : 0 < kq) (hgain : 0 < gain)
    (eV0S : V0S = Qq / (Cq * Wq * Lq))
    (emuS : muS = Aq ^ 2 * Cq * Wq * Lq ^ 3 / (4 * kq ^ 2 * Qq ^ 3))
    (etmS : tmS = Lq ^ 2 / (4 * b ^ 2 * muS * V0S)) :
    Lq ^ 2 / (4 * b ^ 2 * ((gain * Aq) ^ 2 * Cq * Wq * Lq ^ 3 / (4 * kq ^ 2 * (gain * Qq) ^ 3)) * (gain * Qq / (Cq * Wq * Lq))) = tmS := by
  subst etmS emuS eV0S
  field_simp

end MobilityThresholdVoltageAndFrontMeeting
